import Mathlib

/-!
# Ionisation energies of Li⁺, Be²⁺ and B³⁺ in the 1/Z expansion

Consider two nonrelativistic electrons bound to a fixed point nucleus of charge Z, with energies in hartree. Perturbation theory in 1/Z gives the ground-state energy, here truncated to E = −Z² + p1·Z + p2 + p3/Z. The coefficients p1, p2 and p3 are independent of Z, and p1·Z is the first-order electron repulsion energy. Ionisation leaves a hydrogenic ion of energy −Z²/2, so the ionisation energy is I = −Z²/2 − E. Define the reduced energy y(Z) = Z²/2 − I. The values Z = 3, 4, 5 correspond to Li⁺, Be²⁺ and B³⁺. A least-squares straight line through their three values of y has slope (y(5) − y(3))/2, which estimates p1 when p3 is neglected.
-/

open Real

namespace IonisationEnergiesOfLiBeAnd

/-- For Z > 0 and ground-state energy E = −Z² + p1·Z + p2 + p3/Z, the reduced energy y(Z) = Z²/2 − I equals p1·Z + p2 + p3/Z. -/
theorem reduced_ionisation_energy_expansion (Z p1 p2 p3 : ℝ) (hZ : 0 < Z) :
    Z ^ 2 / 2 - ((-Z ^ 2) / 2 - ((-Z ^ 2) + p1 * Z + p2 + p3 / Z)) = p1 * Z + p2 + p3 / Z := by
  ring

/-- The second difference y(3) − 2y(4) + y(5) across Li⁺, Be²⁺ and B³⁺ equals p3/30, independently of p1 and p2. -/
theorem second_difference_eq_third_order_coeff_div_30 (p1 p2 p3 : ℝ) :
    3 * p1 + p2 + p3 / 3 - 2 * (4 * p1 + p2 + p3 / 4) + (5 * p1 + p2 + p3 / 5) = p3 / 30 := by
  ring

/-- The slope estimate (y(5) − y(3))/2 equals p1 − p3/15: the term p3/Z shifts the estimate of the first-order repulsion coefficient by −p3/15. -/
theorem slope_estimate_shift_from_third_order_term (p1 p2 p3 : ℝ) :
    (5 * p1 + p2 + p3 / 5 - (3 * p1 + p2 + p3 / 3)) / 2 = p1 - p3 / 15 := by
  ring

end IonisationEnergiesOfLiBeAnd
